import Mathlib

/-!
# Copper sputtered from the bottom of a trench onto its walls

Copper ions fall vertically and uniformly on the copper-covered bottom of a long rectangular trench and are incorporated there. Each ion ejects u atoms on average, distributed by the cosine law. These atoms fly in straight lines and stick where they first hit a wall, or leave through the mouth. The films are thin enough for the trench shape to stay fixed, and all have the same atomic density.

The trench has width b, and y is the height above the bottom. The expression (1 − y/√(y² + b²))/2 is the atom flux to one wall at height y, divided by the flux of atoms ejected from the bottom. For u < 1 and walls at least 3b/4 high, u/(3(1 − u)) is the mean film thickness on a wall below the height 3b/4, divided by the thickness added at the bottom.
-/

open Real

namespace CopperSputteredFromTheBottomOf

/-- The derivative of the relative wall flux (1 − y/√(y² + b²))/2 with respect to the height y is −b²/(2(√(y² + b²))³). -/
theorem deriv_wall_flux_wrt_height (y b : ℝ) (hy : 0 < y) (hb : 0 < b) :
    deriv (fun y ↦ (1 - y / √(y ^ 2 + b ^ 2)) / 2) y = (-b ^ 2) / (2 * (√(y ^ 2 + b ^ 2)) ^ 3) := by
  have hder : HasDerivAt (fun y ↦ (1 - y / √(y ^ 2 + b ^ 2)) / 2) _ y :=
    (((hasDerivAt_id' _).fun_div ((((hasDerivAt_id' _).fun_pow 2).add_const (b ^ 2)).sqrt (by positivity)) (by positivity)).const_sub 1).div_const 2
  rw [hder.deriv]
  field_simp
  rw [Real.sq_sqrt (by positivity)]
  ring

/-- If ρ = u/(3(1 − u)) is the ratio of the mean lower-wall thickness to the bottom thickness, then 3ρ/(1 + 3ρ) equals the sputter yield u. -/
theorem sputter_yield_from_thickness_ratio (u : ℝ) (hu : 0 < u) (hne : 1 + 3 * (u / (3 * (1 - u))) ≠ 0) (hne1 : 3 * (1 - u) ≠ 0) :
    3 * (u / (3 * (1 - u))) / (1 + 3 * (u / (3 * (1 - u)))) = u := by
  grind

end CopperSputteredFromTheBottomOf
